import Mathlib

/-!
# Monte Carlo statistics of an implanted profile: trajectory numbers, pooled cells and weights

A Monte Carlo simulation of ion implantation launches a fixed number m of independent trajectories, all drawn from the same probability law, and counts their end points in grid cells. Each ion stops in a given cell with probability p, so the cell's count has variance m·p·(1 − p). The counts of two different cells, each of probability p, have covariance −m·p²; kk is the number of such cells pooled together. With equally weighted trajectories, reaching a relative standard error ee in a cell's concentration takes (1 − p)/(p·ee²) trajectories, or 1/(p·ee²) in the small-cell approximation 1 − p ≈ 1. If the trajectories instead carry weights fixed in advance (the numbers of physical ions they represent), the variance of the concentration is proportional to the sum of the squared weights; w1, w2, w3 are the weights of three trajectories. The theorems are algebraic identities between these expressions.
-/

open Real

namespace MonteCarloStatisticsOfAnImplanted

/-- The small-cell trajectory number 1/(p·ee²) exceeds the exact expression (1 − p)/(p·ee²) by 1/ee², whatever the positive stopping probability p. -/
theorem small_cell_trajectory_number_excess (p ee : ℝ) (hp : 0 < p) (hee : 0 < ee) :
    1 / (p * ee ^ 2) - (1 - p) / (p * ee ^ 2) = 1 / ee ^ 2 := by
  field_simp
  ring

/-- For kk cells of equal stopping probability p, the kk variances m·p·(1 − p) and the kk·(kk − 1) covariances −m·p² add up to m·kk·p·(1 − kk·p), the binomial variance expression with kk·p in place of p. -/
theorem pooled_cell_variances_and_covariances_sum_to_binomial_form (p m kk : ℝ) (hp : 0 < p) (hm : 0 < m) (hkk : 0 < kk) :
    kk * m * p * (1 - p) - kk * (kk - 1) * m * p ^ 2 = m * kk * p * (1 - kk * p) := by
  ring

/-- For three trajectories, the sum of the squared weights equals its value for equal weights of the same total, (w1 + w2 + w3)²/3, plus the sum of the squared deviations of the weights from their mean. -/
theorem three_squared_weights_eq_equal_weight_value_plus_squared_deviations (w1 w2 w3 : ℝ) (hw1 : 0 < w1) (hw2 : 0 < w2) (hw3 : 0 < w3) :
    (w1 + w2 + w3) ^ 2 / 3 + (w1 - (w1 + w2 + w3) / 3) ^ 2 + (w2 - (w1 + w2 + w3) / 3) ^ 2 + (w3 - (w1 + w2 + w3) / 3) ^ 2 = w1 ^ 2 + w2 ^ 2 + w3 ^ 2 := by
  ring

end MonteCarloStatisticsOfAnImplanted
